import Mathlib

/-!
# Hole emission over a Schottky barrier: Boltzmann factor and Richardson plot

Holes cross from a p-type semiconductor into a metal over a barrier of height φ_B (a positive voltage). Their occupation is written as a Boltzmann factor, and the saturation current is taken as I_s = A·A*·T²·exp(−qφ_B/(k_B·T)), with contact area A, effective Richardson constant A*, temperature T and elementary charge q.

The symbol u has two meanings. In the theorem on occupation, u is the hole energy measured from the Fermi level of the semiconductor's holes, divided by k_B·T. In the theorem on the slope, the barrier is φ_B = φ₀ − αT, and u = qφ₀/k_B, al = qα/k_B, x = 1/T, and p is the product A·A* in fixed units.
-/

open Real

namespace HoleEmissionOverASchottkyBarrier

/-- For a hole energy above the Fermi level, the ratio of the Boltzmann factor exp(−u) to the Fermi function 1/(exp(u) + 1) is 1 + exp(−u). -/
theorem boltzmann_over_fermi_eq_one_add_exp_neg (u : ℝ) (hu : 0 < u) :
    exp (-u) * (exp u + 1) = 1 + exp (-u) := by
  simp only [Real.exp_add, Real.exp_sub, Real.exp_neg]
  field_simp

/-- For a barrier that falls linearly with temperature, the slope of ln(I_s/T²) against 1/T is −qφ₀/k_B, where φ₀ is the barrier height extrapolated to zero temperature. -/
theorem richardson_slope_of_linear_barrier (x u p al : ℝ) (hx : 0 < x) (hu : 0 < u) (hp : 0 < p) (hal : 0 < al) :
    deriv (fun x ↦ log p - (u - al / x) * x) x = -u := by
  have hder : HasDerivAt (fun x ↦ log p - (u - al / x) * x) _ x :=
    ((((hasDerivAt_const _ al).fun_div (hasDerivAt_id' _) (by positivity)).const_sub u).fun_mul (hasDerivAt_id' _)).const_sub (log p)
  rw [hder.deriv]
  field_simp
  ring

end HoleEmissionOverASchottkyBarrier
